import Mathlib

/-!
# First-order g and u levels of H₂⁺ and the gap between them

In H₂⁺, with nuclei fixed a distance R apart, let a and b be the normalized 1s orbitals on the two nuclei. In atomic units, V = 1/R − 1/r_b is the interaction of atom a with the other nucleus, r_b being the electron's distance from that nucleus. The real numbers in the theorems are the overlap ss = S = ⟨a|b⟩, the electrostatic energy jj = J = ⟨a|V|a⟩, and kk = K = ⟨a|V|b⟩. It is assumed that S > 0 and S ≠ 1. The first-order interaction energies of the states a + b (g) and a − b (u), counted from the energy of the isolated atom, are taken as given: E_g = (J + K)/(1 + S) and E_u = (J − K)/(1 − S). The theorems are algebraic identities for these expressions. The comments abbreviate M = (J − KS)/(1 − S²) and w = (K − JS)/(1 − S²).
-/

open Real

namespace FirstOrderGAndULevels

/-- The first-order energy of the g state, (J + K)/(1 + S), equals M + w. -/
theorem g_energy_eq_mean_add_half_splitting (jj kk ss : ℝ) (hss : 0 < ss) (hne : 1 - ss ^ 2 ≠ 0) :
    (jj + kk) / (1 + ss) = (jj - kk * ss) / (1 - ss ^ 2) + (kk - jj * ss) / (1 - ss ^ 2) := by
  field_simp
  ring

/-- The first-order energy of the u state, (J − K)/(1 − S), equals M − w. -/
theorem u_energy_eq_mean_sub_half_splitting (jj kk ss : ℝ) (hss : 0 < ss) (hne : 1 - ss ≠ 0) (hne1 : 1 - ss ^ 2 ≠ 0) :
    (jj - kk) / (1 - ss) = (jj - kk * ss) / (1 - ss ^ 2) - (kk - jj * ss) / (1 - ss ^ 2) := by
  field_simp
  ring

/-- The exchange energy of the g state, E_g − J, equals (1 − S)w. -/
theorem g_exchange_energy_eq_one_sub_overlap_mul_half_splitting (jj kk ss : ℝ) (hss : 0 < ss) (hne : 1 - ss ^ 2 ≠ 0) :
    (jj + kk) / (1 + ss) - jj = (1 - ss) * (kk - jj * ss) / (1 - ss ^ 2) := by
  field_simp
  ring

/-- The exchange energy of the u state, E_u − J, equals −(1 + S)w. -/
theorem u_exchange_energy_eq_neg_one_add_overlap_mul_half_splitting (jj kk ss : ℝ) (hss : 0 < ss) (hne : 1 - ss ≠ 0) (hne1 : 1 - ss ^ 2 ≠ 0) :
    (jj - kk) / (1 - ss) - jj = (-(1 + ss)) * (kk - jj * ss) / (1 - ss ^ 2) := by
  field_simp
  ring

/-- The first-order gap E_u − E_g equals 2(JS − K)/(1 − S²), which is −2w. -/
theorem gap_eq_neg_two_mul_half_splitting (jj kk ss : ℝ) (hss : 0 < ss) (hne : 1 - ss ≠ 0) (hne1 : 1 - ss ^ 2 ≠ 0) :
    (jj - kk) / (1 - ss) - (jj + kk) / (1 + ss) = 2 * (jj * ss - kk) / (1 - ss ^ 2) := by
  field_simp
  ring

end FirstOrderGAndULevels
